import Mathlib

/-!
# Bond Direction and Axial d-Orbital Couplings in an hcp Crystal

In an hcp crystal with the z axis along c, each atom carries the same axial d orbital 3z²−r² and is coupled to six neighbours in its own layer and six in the adjacent layers. The ratio c/a is g, where a is the in-plane bond length and c the lattice period along the axis. The coupling along a bond is axially symmetric about it. For a bond whose squared direction cosine along c is w, two axial orbitals are coupled by ((3w−1)/2)²·vs + 3w(1−w)·vp + (3/4)(1−w)²·vd. Here vs, vp and vd are the two-centre integrals ddσ, ddπ and ddδ, with their own signs. At the ideal ratio g = √(8/3) all twelve bonds have the same length and share these integrals; A0 is then the sum of the six in-plane couplings and B0 the sum of the six interlayer couplings.
-/

open Real

namespace BondDirectionAndAxialDOrbital

/-- An interlayer bond with components a/2, a/(2√3) and c/2 has the squared direction cosine 3g²/(4 + 3g²) along the c axis, where g = c/a is positive. -/
theorem interlayer_bond_sq_direction_cosine (g : ℝ) (hg : 0 < g) :
    (g / 2) ^ 2 / ((1 / 2) ^ 2 + (1 / (2 * √3)) ^ 2 + (g / 2) ^ 2) = 3 * g ^ 2 / (4 + 3 * g ^ 2) := by
  field_simp
  rw [Real.sq_sqrt (by positivity)]
  ring

/-- Six axial-orbital couplings along bonds perpendicular to the c axis (w = 0) add up to A0 = (3/2)ddσ + (9/2)ddδ. -/
theorem six_in_plane_axial_couplings (vs vp vd A0 : ℝ) (eA0 : A0 = 3 / 2 * vs + 9 / 2 * vd) :
    6 * (((3 * 0 - 1) / 2) ^ 2 * vs + 3 * 0 * (1 - 0) * vp + 3 / 4 * (1 - 0) ^ 2 * vd) = A0 := by
  subst eA0
  ring

/-- Six axial-orbital couplings along bonds with the squared direction cosine w = 2/3 add up to B0 = (3/2)ddσ + 4ddπ + (1/2)ddδ. -/
theorem six_interlayer_axial_couplings_ideal_ratio (vs vp vd B0 : ℝ) (eB0 : B0 = 3 / 2 * vs + 4 * vp + 1 / 2 * vd) :
    6 * (((3 * (2 / 3) - 1) / 2) ^ 2 * vs + 3 * (2 / 3) * (1 - 2 / 3) * vp + 3 / 4 * (1 - 2 / 3) ^ 2 * vd) = B0 := by
  subst eB0
  ring

end BondDirectionAndAxialDOrbital
